import Mathlib

/-!
# Crossing of measured-resistance lines for MOSFETs with gated access regions

n-channel MOSFETs differ only in drawn gate length Lq. At vanishing drain voltage, the measured resistance at gate overdrive x is Rmod = Rs + (Lq − dq)/(q·x), a line in Lq. Here Lq − dq is the effective channel length, and q is width times channel mobility times gate capacitance per area, taken as constant.

The series resistance is Rs = Rc + Aa/(x + Dd) at overdrive x, and Ry at a second overdrive y. Rc is the fixed contact resistance, and Dd is how far the access regions' threshold lies below the channel's. Aa is the total access length divided by r·q, with r the ratio of the mobility–capacitance product in the access regions to that in the channel.

Lf is the gate length at which the lines for x and y cross, Ls its limit for y → x. lam is a constant length.
-/

open Real

namespace CrossingOfMeasuredResistanceLinesFor

/-- The derivative of the series resistance Rc + Aa/(x + Dd) with respect to the overdrive x is −Aa/(x + Dd)². -/
theorem deriv_series_resistance_wrt_overdrive (x Aa Dd Rc : ℝ) (hx : 0 < x) (hAa : 0 < Aa) (hDd : 0 < Dd) (hRc : 0 < Rc) :
    deriv (fun x ↦ Rc + Aa / (x + Dd)) x = (-Aa) / (x + Dd) ^ 2 := by
  have hder : HasDerivAt (fun x ↦ Rc + Aa / (x + Dd)) _ x :=
    ((hasDerivAt_const _ Aa).fun_div ((hasDerivAt_id' _).add_const Dd) (by positivity)).const_add Rc
  rw [hder.deriv]
  ring

/-- At the gate length Lf, the measured resistances at the two overdrives x and y are equal. -/
theorem measured_resistances_equal_at_crossing_length (x y q Aa Dd Rc dq Rs Ry Lf : ℝ) (hx : 0 < x) (hy : 0 < y) (hq : 0 < q) (hAa : 0 < Aa)
    (hDd : 0 < Dd) (hRc : 0 < Rc) (hdq : 0 < dq) (hne : y - x ≠ 0)
    (eRs : Rs = Rc + Aa / (x + Dd)) (eRy : Ry = Rc + Aa / (y + Dd))
    (eLf : Lf = dq + q * x * y * (Ry - Rs) / (y - x)) :
    Rs + (Lf - dq) / (q * x) = Ry + (Lf - dq) / (q * y) := by
  subst eLf eRy eRs
  field_simp
  ring

/-- At the gate length Lf, the measured resistance at overdrive x is Rs + y·(Ry − Rs)/(y − x). -/
theorem measured_resistance_at_crossing_length (x y q Aa Dd Rc dq Rs Ry Lf : ℝ) (hx : 0 < x) (hy : 0 < y) (hq : 0 < q) (hAa : 0 < Aa)
    (hDd : 0 < Dd) (hRc : 0 < Rc) (hdq : 0 < dq) (hne : y - x ≠ 0)
    (eRs : Rs = Rc + Aa / (x + Dd)) (eRy : Ry = Rc + Aa / (y + Dd))
    (eLf : Lf = dq + q * x * y * (Ry - Rs) / (y - x)) :
    Rs + (Lf - dq) / (q * x) = Rs + y * (Ry - Rs) / (y - x) := by
  subst eLf eRy eRs
  field_simp
  ring

/-- The crossing length Lf of the lines for overdrives x and y equals dq − q·Aa·x·y/((x + Dd)·(y + Dd)). -/
theorem crossing_length_for_gated_access_regions (x y q Aa Dd Rc dq Rs Ry Lf : ℝ) (hx : 0 < x) (hy : 0 < y) (hq : 0 < q) (hAa : 0 < Aa)
    (hDd : 0 < Dd) (hRc : 0 < Rc) (hdq : 0 < dq) (hne : y - x ≠ 0)
    (eRs : Rs = Rc + Aa / (x + Dd)) (eRy : Ry = Rc + Aa / (y + Dd))
    (eLf : Lf = dq + q * x * y * (Ry - Rs) / (y - x)) :
    Lf = dq - q * Aa * x * y / ((x + Dd) * (y + Dd)) := by
  subst eLf eRy eRs
  field_simp
  ring

/-- At the gate length Ls, which is dq plus q·x² times the derivative of the series resistance with respect to overdrive, the measured resistance at overdrive x is Rc + Aa·Dd/(x + Dd)². -/
theorem measured_resistance_at_limiting_crossing_length (x q Aa Dd Rc dq Ls : ℝ) (hx : 0 < x) (hq : 0 < q) (hAa : 0 < Aa) (hDd : 0 < Dd)
    (hRc : 0 < Rc) (hdq : 0 < dq)
    (eLs : Ls = dq + q * x ^ 2 * deriv (fun x ↦ Rc + Aa / (x + Dd)) x) :
    Rc + Aa / (x + Dd) + (Ls - dq) / (q * x) = Rc + Aa * Dd / (x + Dd) ^ 2 := by
  subst eLs
  have hder : HasDerivAt (fun x ↦ Rc + Aa / (x + Dd)) _ x :=
    ((hasDerivAt_const _ Aa).fun_div ((hasDerivAt_id' _).add_const Dd) (by positivity)).const_add Rc
  rw [hder.deriv]
  field_simp
  ring

/-- The limiting crossing length, written as dq − q·Aa·(x/(x + Dd))², has the derivative −2·q·Aa·x·Dd/(x + Dd)³ with respect to the overdrive x. -/
theorem deriv_limiting_crossing_length_wrt_overdrive (x q Aa Dd dq : ℝ) (hx : 0 < x) (hq : 0 < q) (hAa : 0 < Aa) (hDd : 0 < Dd) (hdq : 0 < dq) :
    deriv (fun x ↦ dq - q * Aa * (x / (x + Dd)) ^ 2) x = (-2) * q * Aa * x * Dd / (x + Dd) ^ 3 := by
  have hder : HasDerivAt (fun x ↦ dq - q * Aa * (x / (x + Dd)) ^ 2) _ x :=
    ((((hasDerivAt_id' _).fun_div ((hasDerivAt_id' _).add_const Dd) (by positivity)).fun_pow 2).const_mul (q * Aa)).const_sub dq
  rw [hder.deriv]
  grind

/-- The measured resistance stays the same when dq is increased by lam and the series resistance by lam/(q·x). -/
theorem measured_resistance_invariant_under_length_shift (x q Aa Dd Rc Lq dq lam Rs Rmod : ℝ) (hx : 0 < x) (hq : 0 < q) (hAa : 0 < Aa)
    (hDd : 0 < Dd) (hRc : 0 < Rc) (hLq : 0 < Lq) (hdq : 0 < dq) (hlam : 0 < lam)
    (eRs : Rs = Rc + Aa / (x + Dd)) (eRmod : Rmod = Rs + (Lq - dq) / (q * x)) :
    Rs + lam / (q * x) + (Lq - dq - lam) / (q * x) = Rmod := by
  subst eRmod eRs
  ring

end CrossingOfMeasuredResistanceLinesFor
